import Mathlib

/-!
# Electrostatic potential of the polarisation charges of an AlN barrier on GaN

An undoped, metal-face AlN barrier of thickness d lies on thick, undoped GaN. The height z runs from the interface, z = 0, to the surface, z = d; the GaN lies at z < 0. Before any electrons are transferred, the only net charges are two fixed polarisation sheets, with charge per area +q·Nn at the interface and −q·Nn at the surface. Here q is the elementary charge, Nn is the net polarisation charge per area divided by q, and ep is the permittivity of the barrier (its dielectric constant times ε₀). All four quantities q, Nn, ep and d are positive. The sheets form a parallel-plate capacitor with electrostatic potential

φ(z) = q·Nn/(2·ep) · (|z − d| − |z|).

The theorems write out this expression at particular heights. An electron has potential energy −q·φ(z).
-/

open Real

namespace ElectrostaticPotentialOfThePolarisationCharges

/-- In the potential of the two fixed sheets, an electron's potential energy at the surface, z = d, exceeds that at the interface, z = 0, by q²·Nn·d/ep. -/
theorem electron_potential_energy_rise_across_barrier (q Nn ep d : ℝ) (hq : 0 < q) (hNn : 0 < Nn) (hep : 0 < ep) (hd : 0 < d) :
    (-q) * (q * Nn / (2 * ep) * (|d - d| - |d|) - q * Nn / (2 * ep) * (|0 - d| - |0|)) = q ^ 2 * Nn * d / ep := by
  grind

/-- The potential of the two fixed sheets has the same value at the two points z = −d and z = −2d in the GaN. -/
theorem potential_equal_at_two_depths_in_gan (q Nn ep d : ℝ) (hq : 0 < q) (hNn : 0 < Nn) (hep : 0 < ep) (hd : 0 < d) :
    q * Nn / (2 * ep) * (|(-d) - d| - |-d|) = q * Nn / (2 * ep) * (|(-2) * d - d| - |(-2) * d|) := by
  grind

end ElectrostaticPotentialOfThePolarisationCharges
